import Mathlib

/-!
# PBE correlation under uniform density scaling: the term lost by freezing A

The PBE correlation energy per electron is f = ε_c+H, with uniform-gas energy ε_c<0 and gradient correction H = g·ln[1+k·t²(1+y)/Qy]. Here t is the reduced density gradient, y=At², Qy=1+y+y², g=γφ³ and k=β/γ, with spin-scaling factor φ, gradient coefficient β and γ=(1−ln2)/π². Requiring f→0 as t→∞ fixes the coefficient A, written Ax, as k/(eˣ−1), where x=−ε_c/g. Both ux and u stand for 1−e⁻ˣ.

Under the density scaling n(r)→λ³n(λr), slopes are derivatives with respect to ln λ at fixed λr. The slope of x is p, so that of ε_c is −gp. H contributes termT = t²·∂H/∂t² (at fixed A) and termA = (∂A/∂ln λ)·∂H/∂A (at fixed t); their closed forms are taken as premises. dwrong is the slope of f with A wrongly held constant, and dright is the expression for the full slope.
-/

open Real

namespace PbeCorrelationUnderUniformDensityScaling

/-- With A = k/(eˣ−1), the quantity (β/γ)t² = k·y/A equals eˣ·ux·y. -/
theorem gradient_term_in_terms_of_y (x k y Ax ux : ℝ) (hx : 0 < x) (hk : 0 < k) (hy : 0 < y) (hne : exp x - 1 ≠ 0)
    (hne1 : Ax ≠ 0) (eAx : Ax = k / (exp x - 1)) (eux : ux = 1 - exp (-x)) :
    k * y / Ax = exp x * ux * y := by
  subst eux eAx
  simp only [Real.exp_add, Real.exp_sub, Real.exp_neg]
  field_simp

/-- With A = k/(eˣ−1), the argument of the logarithm in the gradient correction H equals eˣ(Qy−ux)/Qy. -/
theorem log_argument_factors_out_exp (x k y Ax Qy ux : ℝ) (hx : 0 < x) (hk : 0 < k) (hy : 0 < y) (hne : exp x - 1 ≠ 0)
    (hne1 : Ax ≠ 0) (eAx : Ax = k / (exp x - 1)) (eQy : Qy = 1 + y + y ^ 2)
    (eux : ux = 1 - exp (-x)) :
    1 + k * (y / Ax) * (1 + y) / Qy = exp x * (Qy - ux) / Qy := by
  subst eux eQy eAx
  simp only [Real.exp_add, Real.exp_sub, Real.exp_neg]
  field_simp
  ring

/-- The polynomial y³(2+y), which appears in the numerator of termA, equals Qy(Qy−1) − y(1+2y). -/
theorem omitted_term_polynomial_identity (y Qy : ℝ) (hy : 0 < y) (eQy : Qy = 1 + y + y ^ 2) :
    y ^ 3 * (2 + y) = Qy * (Qy - 1) - y * (1 + 2 * y) := by
  subst eQy
  ring

/-- Adding the omitted term g·p·y³(2+y)/[Qy(Qy−u)] to the frozen-A slope −gp + g·u·y(1+2y)/[Qy(Qy−u)] gives the expression for the full slope, g[(u−p)·y(1+2y) − (1−u)·p·Qy]/[Qy(Qy−u)]. -/
theorem frozen_slope_plus_omitted_term_eq_full_slope (g p y u Qy dright termT dwrong termA : ℝ) (hg : 0 < g) (hp : 0 < p) (hy : 0 < y)
    (hu : 0 < u) (hne : Qy * (Qy - u) ≠ 0) (eQy : Qy = 1 + y + y ^ 2)
    (edright : dright = g * ((u - p) * y * (1 + 2 * y) - (1 - u) * p * Qy) / (Qy * (Qy - u)))
    (etermT : termT = g * u * y * (1 + 2 * y) / (Qy * (Qy - u)))
    (edwrong : dwrong = (-g) * p + termT)
    (etermA : termA = g * p * y ^ 3 * (2 + y) / (Qy * (Qy - u))) :
    dwrong + termA = dright := by
  subst etermA edwrong etermT edright eQy
  grind

end PbeCorrelationUnderUniformDensityScaling
